import Mathlib

/-!
# Phonon fractions of coupled plasmon–phonon modes at an oxide–semiconductor interface

An electron sheet lies between a polar oxide and a semiconductor of constant permittivity. Its plasmon couples to the oxide's optical phonon through electrostatic fields, without damping or electron-gas pressure. At a fixed in-plane wave vector, a is the transverse optical phonon frequency of the oxide and b the plasmon frequency with the ions clamped. The interface phonon frequency with the sheet charge held at zero is √(a² + d²), which defines d > 0. All frequencies are angular. The squared frequencies of the lower and upper coupled modes, laml and lamu, are given by their explicit root formulas. The phonon fraction of a mode is the share of its kinetic energy carried by the oxide ions; for a squared mode frequency λ it is taken as (λ − b²)² / ((λ − b²)² + b²d²). The denominators are assumed to be nonzero.
-/

open Real

namespace PhononFractionsOfCoupledPlasmonPhonon

/-- The phonon fraction of the upper mode equals its squared frequency minus the squared plasmon frequency, divided by the difference between the squared frequencies of the upper and lower modes. -/
theorem upper_mode_phonon_fraction_eq (a d b laml lamu : ℝ) (ha : 0 < a) (hd : 0 < d) (hb : 0 < b)
    (hne : (lamu - b ^ 2) ^ 2 + b ^ 2 * d ^ 2 ≠ 0) (hne1 : lamu - laml ≠ 0)
    (elaml : laml = (a ^ 2 + d ^ 2 + b ^ 2 - √((a ^ 2 + d ^ 2 + b ^ 2) ^ 2 - 4 * a ^ 2 * b ^ 2)) / 2)
    (elamu : lamu = (a ^ 2 + d ^ 2 + b ^ 2 + √((a ^ 2 + d ^ 2 + b ^ 2) ^ 2 - 4 * a ^ 2 * b ^ 2)) / 2) :
    (lamu - b ^ 2) ^ 2 / ((lamu - b ^ 2) ^ 2 + b ^ 2 * d ^ 2) = (lamu - b ^ 2) / (lamu - laml) := by
  subst elamu elaml
  grind

/-- The phonon fraction of the lower mode equals the squared plasmon frequency minus the squared frequency of this mode, divided by the difference between the squared frequencies of the upper and lower modes. -/
theorem lower_mode_phonon_fraction_eq (a d b laml lamu : ℝ) (ha : 0 < a) (hd : 0 < d) (hb : 0 < b)
    (hne : (laml - b ^ 2) ^ 2 + b ^ 2 * d ^ 2 ≠ 0) (hne1 : lamu - laml ≠ 0)
    (elaml : laml = (a ^ 2 + d ^ 2 + b ^ 2 - √((a ^ 2 + d ^ 2 + b ^ 2) ^ 2 - 4 * a ^ 2 * b ^ 2)) / 2)
    (elamu : lamu = (a ^ 2 + d ^ 2 + b ^ 2 + √((a ^ 2 + d ^ 2 + b ^ 2) ^ 2 - 4 * a ^ 2 * b ^ 2)) / 2) :
    (laml - b ^ 2) ^ 2 / ((laml - b ^ 2) ^ 2 + b ^ 2 * d ^ 2) = (b ^ 2 - laml) / (lamu - laml) := by
  subst elamu elaml
  grind

end PhononFractionsOfCoupledPlasmonPhonon
